import Mathlib

/-!
# Deviation from Matthiessen's rule for neck and belly electrons in dilute copper alloys

Neck (group 1) and belly (group 2) electrons in a dilute copper alloy conduct in parallel and exchange no electrons. Within each group, the phonon resistivity (a1, a2), unchanged by alloying, adds to the defect resistivity (b1, b2). Thus 1/ρ = 1/(a1+b1) + 1/(a2+b2), with 1/ρp = 1/a1 + 1/a2 for phonons alone and 1/ρd = 1/b1 + 1/b2 for defects alone.

fulldev is the deviation from Matthiessen's rule, Δ = ρ − ρp − ρd. shp and shq are the neck shares p and q of the conductivity under phonon scattering alone and defect scattering alone. mm and nn stand for the coefficients M and N in 1/Δ = M/ρd + N/ρp. pmn, qmn and dmn are the values of p, q and d = q − p computed from M and N, assuming d > 0.
-/

open Real

namespace DeviationFromMatthiessenSRuleFor

/-- For positive group resistivities, the deviation from Matthiessen's rule equals (a1·b2 − a2·b1)² divided by (a1 + a2)(b1 + b2)(a1 + a2 + b1 + b2). -/
theorem matthiessen_deviation_eq_square_over_product (a1 a2 b1 b2 fulldev : ℝ) (ha1 : 0 < a1) (ha2 : 0 < a2) (hb1 : 0 < b1) (hb2 : 0 < b2)
    (efulldev : fulldev = 1 / (1 / (a1 + b1) + 1 / (a2 + b2)) - 1 / (1 / a1 + 1 / a2) - 1 / (1 / b1 + 1 / b2)) :
    fulldev = (a1 * b2 - a2 * b1) ^ 2 / ((a1 + a2) * (b1 + b2) * (a1 + a2 + b1 + b2)) := by
  subst efulldev
  field_simp
  ring

/-- For positive group resistivities, a nonzero deviation and unequal neck shares p and q, the reciprocal deviation is 1/Δ = M/ρd + N/ρp with M = q(1 − q)/(q − p)² and N = p(1 − p)/(q − p)². -/
theorem reciprocal_deviation_in_terms_of_neck_shares (a1 a2 b1 b2 fulldev shp shq : ℝ) (ha1 : 0 < a1) (ha2 : 0 < a2) (hb1 : 0 < b1)
    (hb2 : 0 < b2) (hne : fulldev ≠ 0) (hne1 : (shq - shp) ^ 2 ≠ 0)
    (efulldev : fulldev = 1 / (1 / (a1 + b1) + 1 / (a2 + b2)) - 1 / (1 / a1 + 1 / a2) - 1 / (1 / b1 + 1 / b2))
    (eshp : shp = a2 / (a1 + a2)) (eshq : shq = b2 / (b1 + b2)) :
    1 / fulldev = shq * (1 - shq) / (shq - shp) ^ 2 * (1 / b1 + 1 / b2) + shp * (1 - shp) / (shq - shp) ^ 2 * (1 / a1 + 1 / a2) := by
  subst eshq eshp efulldev
  field_simp
  ring

/-- For positive M and N, set d = 1/√((M − N)² + 2(M + N) + 1), p = [1 − (M − N + 1)d]/2 and q = [1 − (M − N − 1)d]/2. These shares satisfy p(1 − p)/(q − p)² = N, the coefficient of 1/ρp. -/
theorem recovered_shares_reproduce_phonon_coefficient (mm nn dmn pmn qmn : ℝ) (hmm : 0 < mm) (hnn : 0 < nn)
    (hne : √((mm - nn) ^ 2 + 2 * (mm + nn) + 1) ≠ 0) (hne1 : (qmn - pmn) ^ 2 ≠ 0)
    (edmn : dmn = 1 / √((mm - nn) ^ 2 + 2 * (mm + nn) + 1))
    (epmn : pmn = (1 - (mm - nn + 1) * dmn) / 2) (eqmn : qmn = (1 - (mm - nn - 1) * dmn) / 2) :
    pmn * (1 - pmn) / (qmn - pmn) ^ 2 = nn := by
  subst eqmn epmn edmn
  grind

/-- For positive M and N, the shares p and q computed by the same formulas satisfy q(1 − q)/(q − p)² = M, the coefficient of 1/ρd. -/
theorem recovered_shares_reproduce_defect_coefficient (mm nn dmn pmn qmn : ℝ) (hmm : 0 < mm) (hnn : 0 < nn)
    (hne : √((mm - nn) ^ 2 + 2 * (mm + nn) + 1) ≠ 0) (hne1 : (qmn - pmn) ^ 2 ≠ 0)
    (edmn : dmn = 1 / √((mm - nn) ^ 2 + 2 * (mm + nn) + 1))
    (epmn : pmn = (1 - (mm - nn + 1) * dmn) / 2) (eqmn : qmn = (1 - (mm - nn - 1) * dmn) / 2) :
    qmn * (1 - qmn) / (qmn - pmn) ^ 2 = mm := by
  subst eqmn epmn edmn
  grind

end DeviationFromMatthiessenSRuleFor
